import Mathlib

/-!
# Inversion charge and surface potential in a transistor channel

An n-channel transistor has a uniformly doped p-type body. Its inversion layer is a sheet of zero thickness above a depletion layer with a sharp edge, and Gauss's law is applied vertically at each point of the channel. The surface potential relative to the neutral body is y, and p is the surface potential at which the inversion charge vanishes for the given gate voltage. The coefficient g is √(2eεN)/C_ox, with elementary charge e, permittivity ε and acceptor density N of the body, and insulator capacitance per area C_ox. The depletion charge per area is then −g C_ox √y. With Q_i the (negative) inversion charge per area, −Q_i/C_ox = p − y + g(√p − √y). The sum y + g√y is the gate-to-body voltage less the flat-band voltage when the inversion charge is zero.
-/

open Real

namespace InversionChargeAndSurfacePotentialIn

/-- The expression p − y + g(√p − √y) for −Q_i/C_ox equals the potential difference p − y times the factor 1 + g/(√p + √y). -/
theorem inversion_charge_expression_factored (y p g : ℝ) (hy : 0 < y) (hp : 0 < p) (hg : 0 < g) :
    p - y + g * (√p - √y) = (p - y) * (1 + g / (√p + √y)) := by
  grind

/-- The derivative of y + g√y, the gate voltage above flat band at zero inversion charge, with respect to the surface potential y is 1 + g/(2√y). -/
theorem deriv_gate_voltage_at_zero_inversion_charge (y g : ℝ) (hy : 0 < y) (hg : 0 < g) :
    deriv (fun y ↦ y + g * √y) y = 1 + g / (2 * √y) := by
  have hder : HasDerivAt (fun y ↦ y + g * √y) _ y :=
    (hasDerivAt_id' _).fun_add (((hasDerivAt_id' _).sqrt (by positivity)).const_mul g)
  rw [hder.deriv]
  ring

end InversionChargeAndSurfacePotentialIn
